import Mathlib

/-!
# Bleaching of a light-absorbing film

Monochromatic light of wavelength λ enters a flat film at normal incidence and travels as a single forward beam without internal reflection. The absorber, initially uniform with number density n₀, has constant cross-section σ and is converted irreversibly with constant quantum yield φ, without diffusion or dark reactions. The matrix is transparent. The photoproducts are transparent too, except in the last theorem, where each absorbs with the same cross-section σ as the absorber.

Here z is the depth below the illuminated surface and q the dose, the energy per area that has entered the film. The constants are a = σn₀ and k = φσλ/(hc), with h the Planck constant and c the speed of light. For transparent products, ms is the fraction of absorber remaining at depth z after dose q, and Js is the irradiance there divided by that just inside the surface.
-/

open Real

namespace BleachingOfALightAbsorbingFilm

/-- At the illuminated surface, the formula for the relative irradiance in the bleaching film gives 1 at every positive dose. -/
theorem relative_irradiance_at_surface (a k q : ℝ) (ha : 0 < a) (hk : 0 < k) (hq : 0 < q)
    (hne : exp (k * q) + exp (a * 0) - 1 ≠ 0) :
    exp (k * q) / (exp (k * q) + exp (a * 0) - 1) = 1 := by
  norm_num

/-- At zero dose, the formula for the remaining fraction of absorber in the bleaching film gives 1 at every positive depth. -/
theorem remaining_fraction_at_zero_dose (a k z : ℝ) (ha : 0 < a) (hk : 0 < k) (hz : 0 < z)
    (hne : 1 + exp ((-a) * z) * (exp (k * 0) - 1) ≠ 0) :
    1 / (1 + exp ((-a) * z) * (exp (k * 0) - 1)) = 1 := by
  norm_num

/-- In the bleaching film, the derivative of the remaining fraction with respect to depth at fixed dose is a · ms · (1 − ms). -/
theorem depth_derivative_of_remaining_fraction (a k z q ms : ℝ) (ha : 0 < a) (hk : 0 < k) (hz : 0 < z) (hq : 0 < q)
    (hne : 1 + exp ((-a) * z) * (exp (k * q) - 1) ≠ 0)
    (ems : ms = 1 / (1 + exp ((-a) * z) * (exp (k * q) - 1))) :
    deriv (fun z ↦ 1 / (1 + exp ((-a) * z) * (exp (k * q) - 1))) z = a * ms * (1 - ms) := by
  subst ems
  have hder : HasDerivAt (fun z ↦ 1 / (1 + exp ((-a) * z) * (exp (k * q) - 1))) _ z :=
    (hasDerivAt_const _ 1).fun_div ((((hasDerivAt_id' _).const_mul (-a)).exp.mul_const (exp (k * q) - 1)).const_add 1) hne
  rw [hder.deriv]
  grind

/-- In the bleaching film, the derivative of the relative irradiance with respect to dose at fixed depth is k · Js · (1 − Js). -/
theorem dose_derivative_of_relative_irradiance (a k z q Js : ℝ) (ha : 0 < a) (hk : 0 < k) (hz : 0 < z) (hq : 0 < q)
    (hne : exp (k * q) + exp (a * z) - 1 ≠ 0)
    (eJs : Js = exp (k * q) / (exp (k * q) + exp (a * z) - 1)) :
    deriv (fun q ↦ exp (k * q) / (exp (k * q) + exp (a * z) - 1)) q = k * Js * (1 - Js) := by
  subst eJs
  have hder : HasDerivAt (fun q ↦ exp (k * q) / (exp (k * q) + exp (a * z) - 1)) _ q :=
    ((hasDerivAt_id' _).const_mul k).exp.fun_div ((((hasDerivAt_id' _).const_mul k).exp.add_const (exp (a * z))).sub_const 1) hne
  rw [hder.deriv]
  field_simp

/-- With photoproducts that absorb as strongly as the absorber, the remaining fraction exp(−k q exp(−a z)) has a derivative with respect to dose equal to −k exp(−a z) times the fraction itself. -/
theorem dose_derivative_of_remaining_fraction_with_absorbing_products (a k z q : ℝ) (ha : 0 < a) (hk : 0 < k) (hz : 0 < z) (hq : 0 < q) :
    deriv (fun q ↦ exp ((-k) * q * exp ((-a) * z))) q = (-k) * exp ((-a) * z) * exp ((-k) * q * exp ((-a) * z)) := by
  have hder : HasDerivAt (fun q ↦ exp ((-k) * q * exp ((-a) * z))) _ q :=
    (((hasDerivAt_id' _).const_mul (-k)).mul_const (exp ((-a) * z))).exp
  rw [hder.deriv]
  ring

end BleachingOfALightAbsorbingFilm
